import Mathlib

/-!
# Learning cost of decreasing-gain tuning of a deposition time

The deposition time xₙ of a film is tuned from run to run. The thickness deviation in run n is eₙ = mₙ + wₙ, with recipe error mₙ = d + b·xₙ, unknown constant offset d, deposition rate b > 0, and independent zero-mean noise wₙ of variance s². Using a rate estimate b₀ > 0, the controller sets xₙ₊₁ = xₙ − eₙ/(n·b₀). With r = b/b₀, the mean squared recipe error Vₙ = E[mₙ²] obeys Vₙ₊₁ = (1 − r/n)²·Vₙ + r²s²/n². The learning cost over N runs, the expected squared deviation accumulated above the noise floor, is V₁ + … + V_N. For r > 1/2 it is asymptotic to s²·ln N times the coefficient r²/(2r − 1). The recursion and this asymptotic form are taken as given. In the theorems, the run number n is a positive real number and Vₙ is measured in units of s².
-/

open Real

namespace LearningCostOfDecreasingGainTuning

/-- For an exact rate estimate (r = 1) and n ≠ 1, one step of the recursion takes the mean squared recipe error Vₙ/s² = 1/(n − 1) to Vₙ₊₁/s² = 1/n. -/
theorem matched_rate_error_recursion_step (n : ℝ) (hn : 0 < n) (hne : n - 1 ≠ 0) :
    (1 - 1 / n) ^ 2 / (n - 1) + 1 / n ^ 2 = 1 / n := by
  field_simp
  ring

/-- When the deposition rate is twice its estimate (r = 2), the expression Vₙ/s² = 2(2n − 3)/(3(n − 1)(n − 2)) satisfies the recursion for the mean squared recipe error, for n ≠ 1 and n ≠ 2. -/
theorem closed_form_satisfies_error_recursion_at_rate_ratio_two (n : ℝ) (hn : 0 < n) (hne : 3 * (n + 1 - 1) * (n + 1 - 2) ≠ 0)
    (hne1 : 3 * (n - 1) * (n - 2) ≠ 0) :
    2 * (2 * (n + 1) - 3) / (3 * (n + 1 - 1) * (n + 1 - 2)) = (1 - 2 / n) ^ 2 * (2 * (2 * n - 3) / (3 * (n - 1) * (n - 2))) + 4 / n ^ 2 := by
  grind

/-- For positive r ≠ 1/2, the expression r²/(2r − 1) for the learning cost coefficient equals 1 plus the rate mismatch term (r − 1)²/(2r − 1). -/
theorem learning_cost_coefficient_eq_one_add_mismatch_term (r : ℝ) (hr : 0 < r) (hne : 2 * r - 1 ≠ 0) :
    r ^ 2 / (2 * r - 1) = 1 + (r - 1) ^ 2 / (2 * r - 1) := by
  grind

/-- For positive r ≠ 1/2, the expression r²/(2r − 1) for the learning cost coefficient has derivative 2r(r − 1)/(2r − 1)² with respect to the rate ratio r. -/
theorem learning_cost_coefficient_derivative (r : ℝ) (hr : 0 < r) (hne : 2 * r - 1 ≠ 0) (hne1 : (2 * r - 1) ^ 2 ≠ 0) :
    deriv (fun r ↦ r ^ 2 / (2 * r - 1)) r = 2 * r * (r - 1) / (2 * r - 1) ^ 2 := by
  have hder : HasDerivAt (fun r ↦ r ^ 2 / (2 * r - 1)) _ r :=
    ((hasDerivAt_id' _).fun_pow 2).fun_div (((hasDerivAt_id' _).const_mul 2).sub_const 1) hne
  rw [hder.deriv]
  ring

end LearningCostOfDecreasingGainTuning
